import Mathlib

/-!
# Bloch–Siegert shift: steps in the weak-drive expansion of the Floquet gap

A two-level system with transition frequency w0 is driven, without relaxation, by a linearly polarised field of frequency w and Rabi frequency Om (all positive angular frequencies): H = ħ·w0·σz/2 + ħ·Om·cos(w·t)·σx. With Floquet quasi-energy ħq and λ = q−w/2, the gap is Λ = 2|λ|; L stands for λ². Put b = Om/2, x = (w0−w)/2 and p = (3w+w0)/2.

Eliminating the distant Floquet harmonics gives λ² = x² + b² + (x+λ)S(λ) + (x−λ)S(−λ) + S(λ)S(−λ), where S(λ) = b²/(p+λ) + b⁴/((p+λ)²(2w−x+λ)) + O(b⁶). For weak drive, away from multiphoton resonances, this equation is iterated from L = x². Resonance is defined by ∂λ/∂w0 = 0, and the value of w−w0 there is the Bloch–Siegert shift. The theorems verify algebra and calculus steps of this expansion, taking the model and the equation for λ² as given.
-/

open Real

namespace BlochSiegertShiftStepsInThe

/-- The coefficient of b² in the equation for λ², namely 1 + 2(xp−L)/(p²−L), equals 2·w0/(w+w0) at L = x². -/
theorem second_order_coefficient_at_unperturbed_eigenvalue (w w0 : ℝ) (hw : 0 < w) (hw0 : 0 < w0)
    (hne : (3 * w + w0) ^ 2 / 4 - (w0 - w) ^ 2 / 4 ≠ 0) :
    1 + 2 * ((w0 - w) * (3 * w + w0) / 4 - (w0 - w) ^ 2 / 4) / ((3 * w + w0) ^ 2 / 4 - (w0 - w) ^ 2 / 4) = 2 * w0 / (w + w0) := by
  grind

/-- The derivative of 2(xp−L)/(p²−L) with respect to L at L = x², multiplied by the second-order coefficient 2·w0/(w+w0), equals −w0(3w+w0)/(w(w+w0)³). This is the b⁴ contribution from feeding the second-order correction back into the equation for λ². -/
theorem fourth_order_feedback_term (w w0 : ℝ) (hw : 0 < w) (hw0 : 0 < w0)
    (hne : (3 * w + w0) ^ 2 / 4 - (w0 - w) ^ 2 / 4 ≠ 0) :
    deriv (fun L ↦ 2 * ((w0 - w) * (3 * w + w0) / 4 - L) / ((3 * w + w0) ^ 2 / 4 - L)) ((w0 - w) ^ 2 / 4) * 2 * w0 / (w + w0) = (-w0) * (3 * w + w0) / (w * (w + w0) ^ 3) := by
  have hder : HasDerivAt (fun L ↦ 2 * ((w0 - w) * (3 * w + w0) / 4 - L) / ((3 * w + w0) ^ 2 / 4 - L)) _ ((w0 - w) ^ 2 / 4) :=
    (((hasDerivAt_id' _).const_sub ((w0 - w) * (3 * w + w0) / 4)).const_mul 2).fun_div ((hasDerivAt_id' _).const_sub ((3 * w + w0) ^ 2 / 4)) (by positivity)
  rw [hder.deriv]
  grind

/-- The three contributions to the coefficient of b⁴ in λ² (the feedback term, the one from the second term of S, and the one from the product S(λ)S(−λ)) add up to −2·w0/(w+w0)³. -/
theorem sum_of_fourth_order_contributions (w w0 : ℝ) (hw : 0 < w) (hw0 : 0 < w0) :
    (-w0) * (3 * w + w0) / (w * (w + w0) ^ 3) + (w0 - w) / (2 * w * (w + w0) ^ 2) + 1 / (2 * w * (w + w0)) = (-2) * w0 / (w + w0) ^ 3 := by
  field_simp
  ring

/-- For the squared gap truncated at fourth order, (w−w0)² + 2·Om²·w0/(w+w0) − Om⁴·w0/(2(w+w0)³), half the derivative with respect to w0 at fixed w and Om equals w0 − w + Om²·w/(w+w0)² + Om⁴(2·w0−w)/(4(w+w0)⁴). -/
theorem half_derivative_of_squared_gap_in_transition_frequency (w w0 Om : ℝ) (hw : 0 < w) (hw0 : 0 < w0) (hOm : 0 < Om) :
    deriv (fun w0 ↦ (w - w0) ^ 2 + 2 * Om ^ 2 * w0 / (w + w0) - Om ^ 4 * w0 / (2 * (w + w0) ^ 3)) w0 / 2 = w0 - w + Om ^ 2 * w / (w + w0) ^ 2 + Om ^ 4 * (2 * w0 - w) / (4 * (w + w0) ^ 4) := by
  have hder : HasDerivAt (fun w0 ↦ (w - w0) ^ 2 + 2 * Om ^ 2 * w0 / (w + w0) - Om ^ 4 * w0 / (2 * (w + w0) ^ 3)) _ w0 :=
    ((((hasDerivAt_id' _).const_sub w).fun_pow 2).fun_add (((hasDerivAt_id' _).const_mul (2 * Om ^ 2)).fun_div ((hasDerivAt_id' _).const_add w) (by positivity))).fun_sub (((hasDerivAt_id' _).const_mul (Om ^ 4)).fun_div ((((hasDerivAt_id' _).const_add w).fun_pow 3).const_mul 2) (by positivity))
  rw [hder.deriv]
  field_simp
  ring

/-- For w ≠ w0, the expression Om²·w0/(w0²−w²) for the second-order shift of the level splitting is the sum of the co-rotating term Om²/(2(w0−w)) and the counter-rotating term Om²/(2(w0+w)). -/
theorem level_shift_splits_into_co_and_counter_rotating_terms (w w0 Om : ℝ) (hw : 0 < w) (hw0 : 0 < w0) (hOm : 0 < Om) (hne : w0 ^ 2 - w ^ 2 ≠ 0)
    (hne1 : w0 - w ≠ 0) :
    Om ^ 2 * w0 / (w0 ^ 2 - w ^ 2) = Om ^ 2 / 2 * (1 / (w0 - w) + 1 / (w0 + w)) := by
  field_simp
  ring

end BlochSiegertShiftStepsInThe
